import Mathlib

/-!
# Coating Front in Cylindrical Pores Fed by a Finite Precursor Charge

A closed chamber holds a fixed charge of precursor vapour, which coats the walls of identical cylindrical pores. The gas is ideal, isothermal and well mixed. Binding is irreversible and fast enough to give a sharp front, and the density profile behind the front is quasi-steady. Diffusivity and pore diameter are constant, the pores are deeper than the front ever reaches, surfaces outside them take up nothing, and gas stored in them is neglected.

The coated depth y then grows with time t as y · dy/dt = B (1 − y/L), with a constant B. Here L is the coated depth at which the whole charge would be bound, and w = y/L is the coated depth as a fraction of L. Integration from y = 0 at t = 0 gives B t = −L² ln(1 − y/L) − L y = L² f(w), with f(w) = −ln(1 − w) − w.
-/

open Real

namespace CoatingFrontInCylindricalPoresFed

/-- The depth expression of the front law, −L² ln(1 − y/L) − L y, has the derivative y / (1 − y/L) with respect to the coated depth y. -/
theorem deriv_front_law_wrt_coated_depth (y L : ℝ) (hy : 0 < y) (hL : 0 < L) (hne : 1 - y / L ≠ 0) :
    deriv (fun y ↦ (-L ^ 2) * log (1 - y / L) - L * y) y = y / (1 - y / L) := by
  have hder : HasDerivAt (fun y ↦ (-L ^ 2) * log (1 - y / L) - L * y) _ y :=
    (((((hasDerivAt_id' _).div_const L).const_sub 1).log hne).const_mul (-L ^ 2)).fun_sub ((hasDerivAt_id' _).const_mul L)
  rw [hder.deriv]
  grind

/-- The relative depth w times the derivative of f(w) = −ln(1 − w) − w with respect to w equals w² / (1 − w). -/
theorem relative_depth_mul_deriv_front_function (w : ℝ) (hw : 0 < w) (hne : 1 - w ≠ 0) :
    w * deriv (fun w ↦ (-log (1 - w)) - w) w = w ^ 2 / (1 - w) := by
  have hder : HasDerivAt (fun w ↦ (-log (1 - w)) - w) _ w :=
    (((hasDerivAt_id' _).const_sub 1).log hne).fun_neg.fun_sub (hasDerivAt_id' _)
  rw [hder.deriv]
  field_simp
  ring

end CoatingFrontInCylindricalPoresFed
